import Mathlib

/-!
# Frozen and relaxed excitation energies of a Holstein polaron

One electron at zero temperature is bound to a single distorted site of a Bethe lattice with infinitely many neighbours per site and classical phonons (Holstein model). The undistorted band has half-width d and extends from −d to d. The distortion lowers the site's level by v, which puts the bound level at −v − d²/(4v) and costs the elastic energy v²/(4·epf). Here epf is the lattice relaxation energy, given by the condition that the total energy is stationary at v.

Af is the energy to lift the electron from the bound level to the band bottom with the lattice frozen. Bf is the energy to free it with the lattice relaxed before and after. In the derivatives, a and b are the measured values of these two energies, in the same order, and the half-width inferred from them is (3a − 2b)(a − 2b)/(2a).
-/

open Real

namespace FrozenAndRelaxedExcitationEnergiesOf

/-- The energy to lift the electron from the bound level to the band bottom with the lattice frozen equals (2v − d)²/(4v). -/
theorem frozen_lattice_onset_eq (v d Af : ℝ) (hv : 0 < v) (hd : 0 < d) (eAf : Af = v + d ^ 2 / (4 * v) - d) :
    Af = (2 * v - d) ^ 2 / (4 * v) := by
  subst eAf
  field_simp
  ring

/-- With the relaxation energy given by the stationarity condition, the energy to free the electron with the lattice relaxed before and after equals (2v − d)(2v − 3d)/(8v). -/
theorem relaxed_release_energy_eq_of_stationary (v d epf Bf : ℝ) (hv : 0 < v) (hd : 0 < d) (hne : 4 * v ^ 2 - d ^ 2 ≠ 0)
    (hne1 : 4 * epf ≠ 0) (eepf : epf = 2 * v ^ 3 / (4 * v ^ 2 - d ^ 2))
    (eBf : Bf = (-d) - (v ^ 2 / (4 * epf) - v - d ^ 2 / (4 * v))) :
    Bf = (2 * v - d) * (2 * v - 3 * d) / (8 * v) := by
  subst eBf eepf
  field_simp
  ring

/-- The derivative of the inferred half-width with respect to the frozen-lattice onset a, at fixed b, is 3/2 − 2b²/a². -/
theorem deriv_half_width_wrt_frozen_onset (a b : ℝ) (ha : 0 < a) (hb : 0 < b) :
    deriv (fun a ↦ (3 * a - 2 * b) * (a - 2 * b) / (2 * a)) a = 3 / 2 - 2 * b ^ 2 / a ^ 2 := by
  have hder : HasDerivAt (fun a ↦ (3 * a - 2 * b) * (a - 2 * b) / (2 * a)) _ a :=
    ((((hasDerivAt_id' _).const_mul 3).sub_const (2 * b)).fun_mul ((hasDerivAt_id' _).sub_const (2 * b))).fun_div ((hasDerivAt_id' _).const_mul 2) (by positivity)
  rw [hder.deriv]
  field_simp
  ring

/-- The derivative of the inferred half-width with respect to the relaxed-lattice release energy b, at fixed a, is −4(1 − b/a). -/
theorem deriv_half_width_wrt_relaxed_release_energy (a b : ℝ) (ha : 0 < a) (hb : 0 < b) :
    deriv (fun b ↦ (3 * a - 2 * b) * (a - 2 * b) / (2 * a)) b = (-4) * (1 - b / a) := by
  have hder : HasDerivAt (fun b ↦ (3 * a - 2 * b) * (a - 2 * b) / (2 * a)) _ b :=
    ((((hasDerivAt_id' _).const_mul 2).const_sub (3 * a)).fun_mul (((hasDerivAt_id' _).const_mul 2).const_sub a)).div_const (2 * a)
  rw [hder.deriv]
  field_simp
  ring

end FrozenAndRelaxedExcitationEnergiesOf
